import Mathlib

/-!
# Hyperfine mixing of a fine-structure doublet: recoupling weights and admixture

An electron (orbital angular momentum l, spin s=½) is bound to a nucleus of spin I, in units of ħ. Hyperfine coupling mixes the fine-structure levels j=l±½ at equal total angular momentum F. The symbols ll, II, FF are l, I, F; Kup and Kdn are F(F+1)−j(j+1)−I(I+1) for j=l+½ and j=l−½.

The operator I·s has diagonal elements Kup/(2(2l+1)) and −Kdn/(2(2l+1)) in these levels; wsq is its squared off-diagonal element. Coupling s and I to G=I+½ or G=I−½ gives its eigenvalues I/2 and −(I+1)/2. The weights of these G states are respectively pw and qw in j=l+½, interchanged in j=l−½.

In the 2×2 Hamiltonian block, dd is the upper minus the lower diagonal energy, vv the magnitude of the off-diagonal element, and shs the upper level's shift through mixing. The closed forms of pw, qw, wsq and shs are hypotheses.
-/

open Real

namespace HyperfineMixingOfAFineStructure

/-- For j = l+½, the value s·j = [j(j+1) + ¾ − l(l+1)]/2 equals (j+1)/2. -/
theorem s_dot_j_in_upper_level (ll : ℝ) (hll : 0 < ll) :
    ((ll + 1 / 2) * (ll + 3 / 2) + 3 / 4 - ll * (ll + 1)) / 2 = (ll + 3 / 2) / 2 := by
  ring

/-- For j = l−½, the value s·j = [j(j+1) + ¾ − l(l+1)]/2 equals −j/2. -/
theorem s_dot_j_in_lower_level (ll : ℝ) (hll : 0 < ll) :
    ((ll - 1 / 2) * (ll + 1 / 2) + 3 / 4 - ll * (ll + 1)) / 2 = (-(ll - 1 / 2)) / 2 := by
  ring

/-- The sum Kup + (I+1)(2l+1) equals (F+½)² − (l−I)², the numerator of the weight pw. -/
theorem weight_numerator_as_difference_of_squares (ll II FF Kup : ℝ) (hll : 0 < ll) (hII : 0 < II) (hFF : 0 < FF)
    (eKup : Kup = FF * (FF + 1) - (ll + 1 / 2) * (ll + 3 / 2) - II * (II + 1)) :
    Kup + (II + 1) * (2 * ll + 1) = (FF + 1 / 2) ^ 2 - (ll - II) ^ 2 := by
  subst eKup
  ring

/-- The closed forms of the two recoupling weights add up to 1. -/
theorem recoupling_weights_sum_to_one (ll II FF pw qw : ℝ) (hll : 0 < ll) (hII : 0 < II) (hFF : 0 < FF)
    (epw : pw = ((FF + 1 / 2) ^ 2 - (ll - II) ^ 2) / ((2 * ll + 1) * (2 * II + 1)))
    (eqw : qw = ((ll + II + 1) ^ 2 - (FF + 1 / 2) ^ 2) / ((2 * ll + 1) * (2 * II + 1))) :
    pw + qw = 1 := by
  subst eqw epw
  field_simp
  ring

/-- The eigenvalues I/2 and −(I+1)/2 of I·s, weighted with pw and qw, give Kup/(2(2l+1)), the diagonal element for j = l+½. -/
theorem weighted_mean_of_i_dot_s_in_upper_level (ll II FF Kup pw qw : ℝ) (hll : 0 < ll) (hII : 0 < II) (hFF : 0 < FF)
    (eKup : Kup = FF * (FF + 1) - (ll + 1 / 2) * (ll + 3 / 2) - II * (II + 1))
    (epw : pw = ((FF + 1 / 2) ^ 2 - (ll - II) ^ 2) / ((2 * ll + 1) * (2 * II + 1)))
    (eqw : qw = ((ll + II + 1) ^ 2 - (FF + 1 / 2) ^ 2) / ((2 * ll + 1) * (2 * II + 1))) :
    pw * II / 2 - qw * (II + 1) / 2 = Kup / (2 * (2 * ll + 1)) := by
  subst eqw epw eKup
  field_simp
  ring

/-- The eigenvalues I/2 and −(I+1)/2 of I·s, weighted with qw and pw, give −Kdn/(2(2l+1)), the diagonal element for j = l−½. -/
theorem weighted_mean_of_i_dot_s_in_lower_level (ll II FF Kdn pw qw : ℝ) (hll : 0 < ll) (hII : 0 < II) (hFF : 0 < FF)
    (eKdn : Kdn = FF * (FF + 1) - (ll - 1 / 2) * (ll + 1 / 2) - II * (II + 1))
    (epw : pw = ((FF + 1 / 2) ^ 2 - (ll - II) ^ 2) / ((2 * ll + 1) * (2 * II + 1)))
    (eqw : qw = ((ll + II + 1) ^ 2 - (FF + 1 / 2) ^ 2) / ((2 * ll + 1) * (2 * II + 1))) :
    qw * II / 2 - pw * (II + 1) / 2 = (-Kdn) / (2 * (2 * ll + 1)) := by
  subst eqw epw eKdn
  field_simp
  ring

/-- The product (I+½)²·pw·qw equals the factored form of the squared off-diagonal element of I·s, (l+I+F+3/2)(l+I−F+½)(l−I+F+½)(I+F−l+½)/(2(2l+1))². -/
theorem squared_mixing_element_from_weights (ll II FF pw qw wsq : ℝ) (hll : 0 < ll) (hII : 0 < II) (hFF : 0 < FF)
    (epw : pw = ((FF + 1 / 2) ^ 2 - (ll - II) ^ 2) / ((2 * ll + 1) * (2 * II + 1)))
    (eqw : qw = ((ll + II + 1) ^ 2 - (FF + 1 / 2) ^ 2) / ((2 * ll + 1) * (2 * II + 1)))
    (ewsq : wsq = (ll + II + FF + 3 / 2) * (ll + II - FF + 1 / 2) * (ll - II + FF + 1 / 2) * (II + FF - ll + 1 / 2) / (2 * (2 * ll + 1)) ^ 2) :
    (II + 1 / 2) ^ 2 * pw * qw = wsq := by
  subst ewsq eqw epw
  field_simp
  ring

/-- The product of the two diagonal elements of I·s minus its squared off-diagonal element equals −I(I+1)/4, the product of its two eigenvalues. -/
theorem i_dot_s_determinant_eq_eigenvalue_product (ll II FF Kdn Kup wsq : ℝ) (hll : 0 < ll) (hII : 0 < II) (hFF : 0 < FF)
    (eKdn : Kdn = FF * (FF + 1) - (ll - 1 / 2) * (ll + 1 / 2) - II * (II + 1))
    (eKup : Kup = FF * (FF + 1) - (ll + 1 / 2) * (ll + 3 / 2) - II * (II + 1))
    (ewsq : wsq = (ll + II + FF + 3 / 2) * (ll + II - FF + 1 / 2) * (ll - II + FF + 1 / 2) * (II + FF - ll + 1 / 2) / (2 * (2 * ll + 1)) ^ 2) :
    (-Kup) * Kdn / (2 * (2 * ll + 1)) ^ 2 - wsq = (-II) * (II + 1) / 4 := by
  subst ewsq eKup eKdn
  field_simp
  ring

/-- With the level shift shs = √((dd/2)² + vv²) − dd/2, the weight vv²/(vv² + (dd+shs)²) of the other fine-structure level in an eigenstate equals shs/(dd + 2·shs). -/
theorem admixture_in_terms_of_level_shift (dd vv shs : ℝ) (hdd : 0 < dd) (hvv : 0 < vv) (hne : vv ^ 2 + (dd + shs) ^ 2 ≠ 0)
    (hne1 : dd + 2 * shs ≠ 0) (eshs : shs = √((dd / 2) ^ 2 + vv ^ 2) - dd / 2) :
    vv ^ 2 / (vv ^ 2 + (dd + shs) ^ 2) = shs / (dd + 2 * shs) := by
  subst eshs
  grind

/-- For l = 1 and I = 3/2, as in the 2p doublet of ⁷Li, the closed form of the weight pw reduces to F(F+1)/12. -/
theorem weight_for_p_electron_and_nuclear_spin_three_halves (FF : ℝ) (hFF : 0 < FF) :
    ((FF + 1 / 2) ^ 2 - (1 - 3 / 2) ^ 2) / ((2 * 1 + 1) * (2 * (3 / 2) + 1)) = FF * (FF + 1) / 12 := by
  ring

end HyperfineMixingOfAFineStructure
